import Mathlib

/-!
# Concentration ripple between a showerhead and a growing GaN film

Trimethylgallium diffuses from a showerhead faceplate across a gas gap of height H to a wafer, where it forms GaN. Diffusion is steady with constant coefficient D, without gas flow or gas-phase reaction. The wafer consumes the precursor at a first-order rate with constant k. The imposed faceplate concentration is a uniform part plus a cosine ripple of lateral wavenumber q.

In the theorems, s = qH, B = kH/D, and z is the height above the wafer divided by H, so the wafer is at z = 0 and the faceplate at z = 1. The ripple profile (cosh(sz) + B sinh(sz)/s)/(cosh s + B sinh s/s) is the ripple amplitude of the concentration at z divided by that at the faceplate. The transfer function (1 + B)/(cosh s + B sinh s/s) is the relative ripple of the growth rate divided by that of the faceplate concentration; den is its denominator.
-/

open Real

namespace ConcentrationRippleBetweenAShowerheadAnd

/-- At the wafer, the derivative of the ripple profile with respect to z equals B times the profile's value there. -/
theorem ripple_profile_satisfies_wafer_condition (s B : ℝ) (hs : 0 < s) (hB : 0 < B) :
    deriv (fun z ↦ (cosh (s * z) + B * sinh (s * z) / s) / (cosh s + B * sinh s / s)) 0 = B * ((cosh (s * 0) + B * sinh (s * 0) / s) / (cosh s + B * sinh s / s)) := by
  have hder : HasDerivAt (fun z ↦ (cosh (s * z) + B * sinh (s * z) / s) / (cosh s + B * sinh s / s)) _ 0 :=
    (((hasDerivAt_id' _).const_mul s).cosh.fun_add ((((hasDerivAt_id' _).const_mul s).sinh.const_mul B).div_const s)).div_const (cosh s + B * sinh s / s)
  rw [hder.deriv]
  simp only [Real.sinh_eq, Real.cosh_eq, Real.tanh_eq_sinh_div_cosh]
  field_simp
  ring

/-- The ripple profile equals 1 at the faceplate. -/
theorem ripple_profile_eq_one_at_faceplate (s B : ℝ) (hs : 0 < s) (hB : 0 < B) :
    (cosh (s * 1) + B * sinh (s * 1) / s) / (cosh s + B * sinh s / s) = 1 := by
  field_simp

end ConcentrationRippleBetweenAShowerheadAnd
